import Mathlib

/-!
# Thickness shear of a piezoelectric plate

A linear, lossless, insulating piezoelectric plate of thickness tp carries electrodes on both faces, which are free of traction. It vibrates in pure shear: the displacement u lies in the plane of the plate and depends only on the coordinate y along the normal, from −tp/2 to tp/2. The shear strain is S = du/dy.

The modulus at constant electric field is cE, the piezoelectric stress coefficient is ep, and the permittivity at constant strain is epsS. The normal component Dn of the electric displacement is uniform in the plate. The shear stress is cst·S − hp·Dn, with hp = ep/epsS and the stiffened modulus cst = cE + ep²/epsS. The wave number of the shear wave is q = ω/√(cst/ρ), with angular frequency ω and density ρ. The square of the coupling factor is k² = ep²/(epsS·cst).
-/

open Real

namespace ThicknessShearOfAPiezoelectricPlate

/-- For the displacement u(y) = hp·Dn·sin(q·y)/(cst·q·cos(q·tp/2)), with a nonzero denominator, cst·du/dy equals hp·Dn at the face y = tp/2. The shear stress therefore vanishes there. -/
theorem sine_displacement_satisfies_zero_traction_at_upper_face (tp q Dn hp cst : ℝ) (htp : 0 < tp) (hq : 0 < q) (hDn : 0 < Dn) (hhp : 0 < hp)
    (hcst : 0 < cst) (hne : cst * q * cos (q * tp / 2) ≠ 0) :
    cst * deriv (fun y ↦ hp * Dn * sin (q * y) / (cst * q * cos (q * tp / 2))) (tp / 2) = hp * Dn := by
  have hder : HasDerivAt (fun y ↦ hp * Dn * sin (q * y) / (cst * q * cos (q * tp / 2))) _ (tp / 2) :=
    (((hasDerivAt_id' _).const_mul q).sin.const_mul (hp * Dn)).div_const (cst * q * cos (q * tp / 2))
  rw [hder.deriv]
  grind

/-- The permittivity at zero shear stress, epsS + ep²/cE, equals the permittivity at constant strain divided by 1 − k². -/
theorem stress_free_permittivity_eq_clamped_div_one_sub_coupling_sq (epsS ep cE : ℝ) (hepsS : 0 < epsS) (hep : 0 < ep) (hcE : 0 < cE)
    (hne : 1 - ep ^ 2 / (epsS * (cE + ep ^ 2 / epsS)) ≠ 0) :
    epsS + ep ^ 2 / cE = epsS / (1 - ep ^ 2 / (epsS * (cE + ep ^ 2 / epsS))) := by
  field_simp
  ring

end ThicknessShearOfAPiezoelectricPlate
